import Mathlib

/-!
# Diamond MESFET with incomplete boron ionisation: charge-state ratio and slope of the saturated current

A long p-type diamond channel under a Schottky gate has uniform doping and mobility, and sharply separated neutral and depleted layers. Boron has one acceptor level, at height E_A above the valence-band edge, and the holes are non-degenerate.

In the first theorem, x = E_A/kT, with kT the thermal energy; z is the Fermi level's height above that edge divided by kT; v is the valence band's effective density of states; and b is the number of neutral boron states per ionised state. The hole density is p = v·exp(−z), and p₁ = (v/b)·exp(−x).

In the second theorem, x = (V_bi + V_R)/V_p is the built-in potential plus reverse gate bias, divided by the pinch-off potential. For 0 ≤ x ≤ 1 the saturated drain current is G₀·V_p·(1/3 − x + 2(√x)³/3), with G₀ the undepleted channel's conductance.
-/

open Real

namespace DiamondMesfetWithIncompleteBoronIonisation

/-- For positive x, z, v and b, the Boltzmann factor b·exp(x − z) of neutral relative to ionised boron equals the hole density p = v·exp(−z) divided by p₁ = (v/b)·exp(−x). -/
theorem boron_charge_state_factor_eq_hole_density_ratio (x z v b : ℝ) (hx : 0 < x) (hz : 0 < z) (hv : 0 < v) (hb : 0 < b) :
    b * exp (x - z) = v * exp (-z) / (v / b * exp (-x)) := by
  simp only [Real.exp_add, Real.exp_sub, Real.exp_neg]
  field_simp

/-- For x > 0, the bracket 1/3 − x + 2(√x)³/3 of the saturated drain current has derivative √x − 1 with respect to the normalised gate potential x. -/
theorem deriv_saturated_current_bracket_eq_sqrt_sub_one (x : ℝ) (hx : 0 < x) :
    deriv (fun x ↦ 1 / 3 - x + 2 * (√x) ^ 3 / 3) x = √x - 1 := by
  have hder : HasDerivAt (fun x ↦ 1 / 3 - x + 2 * (√x) ^ 3 / 3) _ x :=
    ((hasDerivAt_id' _).const_sub (1 / 3)).fun_add (((((hasDerivAt_id' _).sqrt (by positivity)).fun_pow 3).const_mul 2).div_const 3)
  rw [hder.deriv]
  field_simp
  ring

end DiamondMesfetWithIncompleteBoronIonisation
